import Mathlib

/-!
# Threshold shift of a fully depleted transistor by the voltage of the tier below

A fully depleted n-channel silicon body (thickness t, permittivity es, uniform acceptor charge −qd per area) lies between a front gate and a bonding oxide (thickness tox) covering a lower tier at voltage vb. The stack is one-dimensional, without traps or mobile charge. Depth x runs from the front interface (potential pf) to the back (pb; pbs when solved from displacement continuity). Threshold means pf reaches a fixed value. Capacitances per area are cox (front dielectric), cs = es/t (body) and cb (bonding oxide); ff and fb are front and back work-function offsets. The coupling is gs = cs·cb/(cox·(cs+cb)). The measured coupling g (minus the slope of threshold versus vb) and strong-inversion gate capacitance cg, identified with cox, give the bonding oxide's inferred capacitance cbi and absolute permittivity ebs. Parameters, including vb, qd, pf, pb and the offsets, are assumed positive.
-/

open Real

namespace ThresholdShiftOfAFullyDepleted

/-- For the parabolic potential in the body, the displacement at the front interface, −es times the derivative of the potential with respect to x at x = 0, equals cs·(pf − pb) + qd/2. -/
theorem displacement_at_front_interface (t es qd pf pb cs : ℝ) (ht : 0 < t) (hes : 0 < es) (hqd : 0 < qd) (hpf : 0 < pf)
    (hpb : 0 < pb) (ecs : cs = es / t) :
    (-es) * deriv (fun x ↦ pf + (pb - pf) * x / t + qd * x * (x - t) / (2 * es * t)) 0 = cs * (pf - pb) + qd / 2 := by
  subst ecs
  have hder : HasDerivAt (fun x ↦ pf + (pb - pf) * x / t + qd * x * (x - t) / (2 * es * t)) _ 0 :=
    ((((hasDerivAt_id' _).const_mul (pb - pf)).div_const t).const_add pf).fun_add ((((hasDerivAt_id' _).const_mul qd).fun_mul ((hasDerivAt_id' _).sub_const t)).div_const (2 * es * t))
  rw [hder.deriv]
  field_simp
  ring

/-- For the same potential, es times its derivative with respect to x at the back interface x = t, which is minus the displacement there, equals cs·(pb − pf) + qd/2. -/
theorem negative_displacement_at_back_interface (t es qd pf pb cs : ℝ) (ht : 0 < t) (hes : 0 < es) (hqd : 0 < qd) (hpf : 0 < pf)
    (hpb : 0 < pb) (ecs : cs = es / t) :
    es * deriv (fun x ↦ pf + (pb - pf) * x / t + qd * x * (x - t) / (2 * es * t)) t = cs * (pb - pf) + qd / 2 := by
  subst ecs
  have hder : HasDerivAt (fun x ↦ pf + (pb - pf) * x / t + qd * x * (x - t) / (2 * es * t)) _ t :=
    ((((hasDerivAt_id' _).const_mul (pb - pf)).div_const t).const_add pf).fun_add ((((hasDerivAt_id' _).const_mul qd).fun_mul ((hasDerivAt_id' _).sub_const t)).div_const (2 * es * t))
  rw [hder.deriv]
  field_simp
  ring

/-- The back potential pbs = (cs·pf + cb·(vb − fb) − qd/2)/(cs + cb) satisfies continuity of the displacement at the back interface. -/
theorem back_potential_satisfies_displacement_continuity (t es cb qd pf vb fb cs pbs : ℝ) (ht : 0 < t) (hes : 0 < es) (hcb : 0 < cb)
    (hqd : 0 < qd) (hpf : 0 < pf) (hvb : 0 < vb) (hfb : 0 < fb) (ecs : cs = es / t)
    (epbs : pbs = (cs * pf + cb * (vb - fb) - qd / 2) / (cs + cb)) :
    cb * (vb - fb - pbs) = cs * (pbs - pf) + qd / 2 := by
  subst epbs ecs
  field_simp
  ring

/-- At fixed front potential, the derivative of the back potential with respect to the lower tier's voltage vb is cb/(cs + cb). -/
theorem back_potential_slope_is_capacitive_divider (t es cb qd pf vb fb cs : ℝ) (ht : 0 < t) (hes : 0 < es) (hcb : 0 < cb) (hqd : 0 < qd)
    (hpf : 0 < pf) (hvb : 0 < vb) (hfb : 0 < fb) (ecs : cs = es / t) :
    deriv (fun vb ↦ (es / t * pf + cb * (vb - fb) - qd / 2) / (es / t + cb)) vb = cb / (cs + cb) := by
  subst ecs
  have hder : HasDerivAt (fun vb ↦ (es / t * pf + cb * (vb - fb) - qd / 2) / (es / t + cb)) _ vb :=
    (((((hasDerivAt_id' _).sub_const fb).const_mul cb).const_add (es / t * pf)).sub_const (qd / 2)).div_const (es / t + cb)
  rw [hder.deriv]
  ring

/-- The threshold voltage, written as the gate voltage that holds the front potential at pf, has derivative −gs with respect to vb. This slope contains neither the acceptor charge nor the work-function offsets. -/
theorem threshold_slope_eq_neg_coupling (t es cox cb qd pf vb ff fb cs gs : ℝ) (ht : 0 < t) (hes : 0 < es) (hcox : 0 < cox)
    (hcb : 0 < cb) (hqd : 0 < qd) (hpf : 0 < pf) (hvb : 0 < vb) (hff : 0 < ff) (hfb : 0 < fb)
    (ecs : cs = es / t) (egs : gs = cs * cb / (cox * (cs + cb))) :
    deriv (fun vb ↦ ff + pf + (es / t * (pf - (es / t * pf + cb * (vb - fb) - qd / 2) / (es / t + cb)) + qd / 2) / cox) vb = -gs := by
  subst egs ecs
  have hder : HasDerivAt (fun vb ↦ ff + pf + (es / t * (pf - (es / t * pf + cb * (vb - fb) - qd / 2) / (es / t + cb)) + qd / 2) / cox) _ vb :=
    ((((((((((hasDerivAt_id' _).sub_const fb).const_mul cb).const_add (es / t * pf)).sub_const (qd / 2)).div_const (es / t + cb)).const_sub pf).const_mul (es / t)).add_const (qd / 2)).div_const cox).const_add (ff + pf)
  rw [hder.deriv]
  field_simp

/-- The reciprocal capacitance of the bonding oxide follows from the coupling, the front capacitance and the body's thickness and permittivity: 1/cb = 1/(gs·cox) − t/es. -/
theorem inverse_bonding_capacitance_from_coupling (t es cox cb cs gs : ℝ) (ht : 0 < t) (hes : 0 < es) (hcox : 0 < cox) (hcb : 0 < cb)
    (ecs : cs = es / t) (egs : gs = cs * cb / (cox * (cs + cb))) :
    1 / (gs * cox) - t / es = 1 / cb := by
  subst egs ecs
  field_simp
  ring

/-- The ratio cb/(gs·cox), the factor on the relative electrical errors in the inferred permittivity, equals 1 + cb/cs. -/
theorem error_amplification_factor_eq_one_add_capacitance_ratio (t es cox cb cs gs : ℝ) (ht : 0 < t) (hes : 0 < es) (hcox : 0 < cox) (hcb : 0 < cb)
    (ecs : cs = es / t) (egs : gs = cs * cb / (cox * (cs + cb))) :
    cb / (gs * cox) = 1 + cb / cs := by
  subst egs ecs
  field_simp

/-- With g, cg, t and es fixed, the relative sensitivity of the inferred permittivity ebs to the bonding oxide's thickness, (tox/ebs)·∂ebs/∂tox, equals 1. -/
theorem permittivity_relative_sensitivity_to_oxide_thickness_eq_one (t es g cg tox cbi ebs : ℝ) (ht : 0 < t) (hes : 0 < es) (hg : 0 < g) (hcg : 0 < cg)
    (htox : 0 < tox) (hne : 1 / (g * cg) - t / es ≠ 0) (hne1 : ebs ≠ 0)
    (ecbi : cbi = 1 / (1 / (g * cg) - t / es)) (eebs : ebs = tox * cbi) :
    tox * deriv (fun tox ↦ tox * (1 / (1 / (g * cg) - t / es))) tox / ebs = 1 := by
  subst eebs ecbi
  have hder : HasDerivAt (fun tox ↦ tox * (1 / (1 / (g * cg) - t / es))) _ tox :=
    (hasDerivAt_id' _).mul_const (1 / (1 / (g * cg) - t / es))
  rw [hder.deriv]
  grind

/-- With no acceptor charge and the lower tier at voltage fb − pf·(1 + 2·cs/cb), the back potential equals −pf. -/
theorem back_potential_at_lower_edge_of_depletion_window (t es cb pf fb cs : ℝ) (ht : 0 < t) (hes : 0 < es) (hcb : 0 < cb) (hpf : 0 < pf)
    (hfb : 0 < fb) (ecs : cs = es / t) :
    (es / t * pf + cb * (fb - pf * (1 + 2 * cs / cb) - fb) - 0 / 2) / (es / t + cb) = -pf := by
  subst ecs
  field_simp
  ring

/-- With no acceptor charge and the lower tier at voltage fb + pf, the back potential equals pf. -/
theorem back_potential_at_upper_edge_of_depletion_window (t es cb pf fb : ℝ) (ht : 0 < t) (hes : 0 < es) (hcb : 0 < cb) (hpf : 0 < pf)
    (hfb : 0 < fb) :
    (es / t * pf + cb * (fb + pf - fb) - 0 / 2) / (es / t + cb) = pf := by
  field_simp
  ring

/-- The expression (1/cox + d/es)/(1/cb + (t − d)/es), the coupling when threshold fixes the potential at depth d, equals gs at d = 0. -/
theorem coupling_at_zero_channel_depth (t es cox cb cs gs : ℝ) (ht : 0 < t) (hes : 0 < es) (hcox : 0 < cox) (hcb : 0 < cb)
    (hne : 1 / cb + (t - 0) / es ≠ 0) (ecs : cs = es / t)
    (egs : gs = cs * cb / (cox * (cs + cb))) :
    (1 / cox + 0 / es) / (1 / cb + (t - 0) / es) = gs := by
  subst egs ecs
  grind

end ThresholdShiftOfAFullyDepleted
